import Mathlib

/-!
# Precursor uptake during triangular and rectangular pulses

A flat surface takes up a gaseous precursor by first-order kinetics at fixed temperature. The time since the start of the pulse is tx. Xc is the characteristic exposure (pressure times time) that lowers the unreacted fraction of the surface capacity by a factor e when uptake is irreversible.

In a triangular pulse, the partial pressure rises linearly from zero to the peak Pk during the time ra and falls linearly back to zero during the time fa. Uptake is irreversible, the surface is fully reactive at the start, and ufall is the unreacted fraction on the falling flank.

In a rectangular pulse, the pressure is constant and fixed molecules also desorb, with rate constant kap. Here b is the pressure divided by Xc, and thdes is the fraction of the capacity that is occupied, starting from zero.
-/

open Real

namespace PrecursorUptakeDuringTriangularAndRectangular

/-- The time derivative of the unreacted fraction on the falling flank of a triangular pulse is minus the momentary pressure times this fraction, divided by the characteristic exposure. -/
theorem unreacted_fraction_rate_on_falling_flank (tx Pk ra fa Xc ufall : ℝ) (htx : 0 < tx) (hPk : 0 < Pk) (hra : 0 < ra) (hfa : 0 < fa)
    (hXc : 0 < Xc)
    (eufall : ufall = exp ((-(Pk * (ra + fa) / 2 - Pk * (ra + fa - tx) ^ 2 / (2 * fa))) / Xc)) :
    deriv (fun tx ↦ exp ((-(Pk * (ra + fa) / 2 - Pk * (ra + fa - tx) ^ 2 / (2 * fa))) / Xc)) tx = (-Pk) * (ra + fa - tx) / (fa * Xc) * ufall := by
  subst eufall
  have hder : HasDerivAt (fun tx ↦ exp ((-(Pk * (ra + fa) / 2 - Pk * (ra + fa - tx) ^ 2 / (2 * fa))) / Xc)) _ tx :=
    (((((((hasDerivAt_id' _).const_sub (ra + fa)).fun_pow 2).const_mul Pk).div_const (2 * fa)).const_sub (Pk * (ra + fa) / 2)).fun_neg.div_const Xc).exp
  rw [hder.deriv]
  ring

/-- The expression for the occupied fraction at constant pressure satisfies the rate equation with first-order uptake on the unoccupied part and first-order desorption from the occupied part. -/
theorem coverage_with_desorption_satisfies_rate_equation (tx kap b thdes : ℝ) (htx : 0 < tx) (hkap : 0 < kap) (hb : 0 < b)
    (ethdes : thdes = b / (b + kap) * (1 - exp ((-(b + kap)) * tx))) :
    deriv (fun tx ↦ b / (b + kap) * (1 - exp ((-(b + kap)) * tx))) tx = b * (1 - thdes) - kap * thdes := by
  subst ethdes
  have hder : HasDerivAt (fun tx ↦ b / (b + kap) * (1 - exp ((-(b + kap)) * tx))) _ tx :=
    (((hasDerivAt_id' _).const_mul (-(b + kap))).exp.const_sub 1).const_mul (b / (b + kap))
  rw [hder.deriv]
  field_simp
  ring

end PrecursorUptakeDuringTriangularAndRectangular
